import Mathlib

/-!
# Spinning rotor gauge: gas drag, frequency decay and reading errors

A ball spins freely in a dilute gas, which slows it by free molecular drag. The arriving molecules have a Maxwell distribution with no mean velocity relative to the housing. Their mass is ms, their number density ns, and kT is the Boltzmann constant times the temperature.

The relative deceleration of a ball of constant size is P / Cs + Ds, where P is the gas pressure, Cs the gauge constant and Ds the residual drag rate without gas. The rotation frequency is f1s at the start and f2s at the end of a time ts.

For a ball that warms up, K is the constant relative rate at which its angular momentum falls, al its linear expansion coefficient and s its warming rate. Its diameter, relative to that at time 0, is 1 + al * s * ts, and its moment of inertia is proportional to the diameter squared.
-/

open Real

namespace SpinningRotorGaugeGasDragFrequency

/-- With the mean molecular speed v̄ = √(8kT/(πm)) and the pressure p = n·kT, the drag per area and surface speed at full accommodation, n·m·v̄/4, equals 2p/(πv̄). -/
theorem drag_coefficient_in_terms_of_pressure (ms kT ns : ℝ) (hms : 0 < ms) (hkT : 0 < kT) (hns : 0 < ns) :
    ns * ms * √(8 * kT / (π * ms)) / 4 = 2 * ns * kT / (π * √(8 * kT / (π * ms))) := by
  grind

/-- The time derivative of the exponentially decaying frequency f₁·exp(−(P/C + D)·t) is −(P/C + D) times that frequency. -/
theorem deriv_exponential_frequency_decay (P ts Cs Ds f1s : ℝ) (hP : 0 < P) (hts : 0 < ts) (hCs : 0 < Cs) (hDs : 0 < Ds)
    (hf1s : 0 < f1s) :
    deriv (fun ts ↦ f1s * exp ((-(P / Cs + Ds)) * ts)) ts = (-(P / Cs + Ds)) * f1s * exp ((-(P / Cs + Ds)) * ts) := by
  have hder : HasDerivAt (fun ts ↦ f1s * exp ((-(P / Cs + Ds)) * ts)) _ ts :=
    ((hasDerivAt_id' _).const_mul (-(P / Cs + Ds))).exp.const_mul f1s
  rw [hder.deriv]
  ring

/-- The derivative of the calculated pressure C·(ln(f₁/f₂)/t − D) with respect to the final frequency f₂ is −C/(f₂·t). -/
theorem deriv_pressure_wrt_final_frequency (ts Cs Ds f1s f2s : ℝ) (hts : 0 < ts) (hCs : 0 < Cs) (hDs : 0 < Ds) (hf1s : 0 < f1s)
    (hf2s : 0 < f2s) :
    deriv (fun f2s ↦ Cs * (log (f1s / f2s) / ts - Ds)) f2s = (-Cs) / (f2s * ts) := by
  have hder : HasDerivAt (fun f2s ↦ Cs * (log (f1s / f2s) / ts - Ds)) _ f2s :=
    (((((hasDerivAt_const _ f1s).fun_div (hasDerivAt_id' _) (by positivity)).log (by positivity)).div_const ts).sub_const Ds).const_mul Cs
  rw [hder.deriv]
  field_simp
  ring

/-- For an angular velocity proportional to exp(−K·t)/(1 + al·s·t)², the relative deceleration at time 0 is K + 2·al·s. -/
theorem relative_deceleration_of_warming_ball (K al s : ℝ) (hK : 0 < K) (hal : 0 < al) (hs : 0 < s) (hne : (1 + al * s * 0) ^ 2 ≠ 0) :
    -deriv (fun ts ↦ log (exp ((-K) * ts) / (1 + al * s * ts) ^ 2)) 0 = K + 2 * al * s := by
  have hder : HasDerivAt (fun ts ↦ log (exp ((-K) * ts) / (1 + al * s * ts) ^ 2)) _ 0 :=
    (((hasDerivAt_id' _).const_mul (-K)).exp.fun_div ((((hasDerivAt_id' _).const_mul (al * s)).const_add 1).fun_pow 2) (by positivity)).log (by positivity)
  rw [hder.deriv]
  field_simp
  ring

end SpinningRotorGaugeGasDragFrequency
